import Mathlib

/-!
# Sensitivity of the silicon surface concentration in a glass–silicon diffusion couple

Phosphorus diffuses in one dimension from phosphosilicate glass into silicon across a fixed interface. Both sides are half-spaces with constant diffusivities, Dg in the glass and Ds in the silicon. Initially the glass holds the uniform phosphorus concentration C0 (per unit volume) and the silicon holds none. At later times the interface is in local equilibrium, where k is the constant ratio of the phosphorus concentration on the silicon side to that on the glass side. The interface stores no phosphorus, so the flux is continuous. Under these premises the phosphorus concentration at the silicon surface is constant in time and equals k·C0/(1 + k·√(Ds/Dg)).
-/

open Real

namespace SensitivityOfTheSiliconSurfaceConcentration

/-- The logarithmic sensitivity of the silicon surface concentration k·C0/(1 + k·√(Ds/Dg)) to the equilibrium ratio k, with C0 and both diffusivities held fixed, is 1/(1 + k·√(Ds/Dg)). -/
theorem log_sensitivity_of_surface_concentration_to_equilibrium_ratio (k C0 Dg Ds : ℝ) (hk : 0 < k) (hC0 : 0 < C0) (hDg : 0 < Dg) (hDs : 0 < Ds) :
    k * deriv (fun k ↦ log (k * C0 / (1 + k * √(Ds / Dg)))) k = 1 / (1 + k * √(Ds / Dg)) := by
  have hder : HasDerivAt (fun k ↦ log (k * C0 / (1 + k * √(Ds / Dg)))) _ k :=
    (((hasDerivAt_id' _).mul_const C0).fun_div (((hasDerivAt_id' _).mul_const (√(Ds / Dg))).const_add 1) (by positivity)).log (by positivity)
  rw [hder.deriv]
  field_simp
  ring

/-- The logarithmic sensitivity of the silicon surface concentration k·C0/(1 + k·√(Ds/Dg)) to the glass diffusivity Dg, with k, C0 and Ds held fixed, is k·√(Ds/Dg)/(2·(1 + k·√(Ds/Dg))). -/
theorem log_sensitivity_of_surface_concentration_to_glass_diffusivity (k C0 Dg Ds : ℝ) (hk : 0 < k) (hC0 : 0 < C0) (hDg : 0 < Dg) (hDs : 0 < Ds) :
    Dg * deriv (fun Dg ↦ log (k * C0 / (1 + k * √(Ds / Dg)))) Dg = k * √(Ds / Dg) / (2 * (1 + k * √(Ds / Dg))) := by
  have hder : HasDerivAt (fun Dg ↦ log (k * C0 / (1 + k * √(Ds / Dg)))) _ Dg :=
    ((hasDerivAt_const _ (k * C0)).fun_div (((((hasDerivAt_const _ Ds).fun_div (hasDerivAt_id' _) (by positivity)).sqrt (by positivity)).const_mul k).const_add 1) (by positivity)).log (by positivity)
  rw [hder.deriv]
  grind

end SensitivityOfTheSiliconSurfaceConcentration
